import Mathlib

/-!
# Depressed melting temperature of an amorphous semiconductor

An element occurs as crystal, amorphous solid and liquid at constant pressure. Molar enthalpy and entropy differences between the phases are taken as temperature-independent, so each Gibbs energy difference is ΔH − TΔS at absolute temperature T. The crystal melts at Tms with latent heat Hs and melting entropy Hs/Tms. The amorphous solid exceeds the crystal in enthalpy by Ha = hh·Hs and in entropy by Sa = ss·Hs/Tms, which defines the ratios hh and ss. It melts where its Gibbs energy equals the liquid's, at T_al = Tms(1 − hh)/(1 − ss).

Hp and Sp are the enthalpy and entropy of melting: of the amorphous solid in the theorem on a change of structural state, of the crystal in the derivative theorem. dHs and dSs are the enthalpy and entropy that such a change adds to the amorphous solid. All variables are positive.
-/

open Real

namespace DepressedMeltingTemperatureOfAnAmorphous

/-- The Gibbs energy of the liquid minus that of the crystal equals the crystal's melting entropy Hs/Tms times Tms − T. -/
theorem liquid_crystal_gibbs_difference_linear_in_undercooling (T Tms Hs : ℝ) (hT : 0 < T) (hTms : 0 < Tms) (hHs : 0 < Hs) :
    Hs - T * Hs / Tms = Hs / Tms * (Tms - T) := by
  field_simp

/-- For ss ≠ 1, the liquid and the amorphous solid have the same Gibbs energy, measured from the crystal, at the temperature T_al = Tms(1 − hh)/(1 − ss). -/
theorem liquid_and_amorphous_gibbs_energies_equal_at_crossing (Tms Hs hh ss : ℝ) (hTms : 0 < Tms) (hHs : 0 < Hs) (hhh : 0 < hh) (hss : 0 < ss)
    (hne : 1 - ss ≠ 0) :
    Hs - Tms * (1 - hh) / (1 - ss) * Hs / Tms = hh * Hs - Tms * (1 - hh) / (1 - ss) * ss * Hs / Tms := by
  field_simp
  ring

/-- For ss ≠ 1, the Gibbs energy of the liquid minus that of the amorphous solid equals the amorphous solid's melting entropy (1 − ss)·Hs/Tms times T_al − T. -/
theorem liquid_amorphous_gibbs_difference_linear_about_crossing (T Tms Hs hh ss : ℝ) (hT : 0 < T) (hTms : 0 < Tms) (hHs : 0 < Hs) (hhh : 0 < hh)
    (hss : 0 < ss) (hne : 1 - ss ≠ 0) :
    Hs - T * Hs / Tms - (hh * Hs - T * ss * Hs / Tms) = (1 - ss) * (Hs / Tms) * (Tms * (1 - hh) / (1 - ss) - T) := by
  field_simp
  ring

/-- For ss ≠ 1, the melting temperature of the crystal minus that of the amorphous solid is Tms(hh − ss)/(1 − ss). -/
theorem melting_depression_from_enthalpy_and_entropy_ratios (Tms hh ss : ℝ) (hTms : 0 < Tms) (hhh : 0 < hh) (hss : 0 < ss) (hne : 1 - ss ≠ 0) :
    Tms - Tms * (1 - hh) / (1 - ss) = Tms * (hh - ss) / (1 - ss) := by
  field_simp
  ring

/-- At the crystal's melting point, the Gibbs energy of the amorphous solid minus that of the crystal is (hh − ss)·Hs. -/
theorem amorphous_excess_gibbs_energy_at_crystal_melting_point (Tms Hs hh ss : ℝ) (hTms : 0 < Tms) (hHs : 0 < Hs) (hhh : 0 < hh) (hss : 0 < ss) :
    hh * Hs - Tms * ss * Hs / Tms = (hh - ss) * Hs := by
  field_simp

/-- For ss ≠ 1, the depression Tms − T_al equals the amorphous solid's excess Gibbs energy at Tms, (hh − ss)·Hs, divided by its melting entropy (1 − ss)·Hs/Tms. -/
theorem melting_depression_eq_excess_gibbs_energy_div_melting_entropy (Tms Hs hh ss : ℝ) (hTms : 0 < Tms) (hHs : 0 < Hs) (hhh : 0 < hh) (hss : 0 < ss)
    (hne : 1 - ss ≠ 0) (hne1 : (1 - ss) * Hs / Tms ≠ 0) :
    Tms - Tms * (1 - hh) / (1 - ss) = (hh - ss) * Hs / ((1 - ss) * Hs / Tms) := by
  field_simp
  ring

/-- The excess Gibbs energy of the amorphous solid over the crystal at T equals its value at Tms plus (Tms − T) times the excess entropy Sa. -/
theorem amorphous_excess_gibbs_energy_about_crystal_melting_point (T Tms Ha Sa : ℝ) (hT : 0 < T) (hTms : 0 < Tms) (hHa : 0 < Ha) (hSa : 0 < Sa) :
    Ha - T * Sa = Ha - Tms * Sa + (Tms - T) * Sa := by
  ring

/-- For ss ≠ 1, the Gibbs energy of the amorphous solid minus that of the crystal at T_al is Hs(hh − ss)/(1 − ss). -/
theorem amorphous_excess_gibbs_energy_at_crossing (Tms Hs hh ss : ℝ) (hTms : 0 < Tms) (hHs : 0 < Hs) (hhh : 0 < hh) (hss : 0 < ss)
    (hne : 1 - ss ≠ 0) :
    hh * Hs - Tms * (1 - hh) / (1 - ss) * ss * Hs / Tms = Hs * (hh - ss) / (1 - ss) := by
  field_simp
  ring

/-- For an amorphous solid with melting enthalpy Hp and melting entropy Sp, adding enthalpy dHs and entropy dSs ≠ Sp shifts the melting temperature Hp/Sp by −(dHs − (Hp/Sp)·dSs)/(Sp − dSs). -/
theorem melting_temperature_shift_from_change_of_structural_state (Hp Sp dHs dSs : ℝ) (hHp : 0 < Hp) (hSp : 0 < Sp) (hdHs : 0 < dHs) (hdSs : 0 < dSs)
    (hne : Sp - dSs ≠ 0) :
    (Hp - dHs) / (Sp - dSs) - Hp / Sp = (-(dHs - Hp / Sp * dSs)) / (Sp - dSs) := by
  field_simp
  ring

/-- With Hp and Sp the crystal's melting enthalpy and entropy, and Sa ≠ Sp, the derivative of the amorphous melting temperature (Hp − Ha)/(Sp − Sa) with respect to Sa, at fixed Ha, Hp and Sp, equals that temperature divided by the amorphous solid's melting entropy Sp − Sa. -/
theorem derivative_of_amorphous_melting_temperature_wrt_excess_entropy (Hp Sp Ha Sa : ℝ) (hHp : 0 < Hp) (hSp : 0 < Sp) (hHa : 0 < Ha) (hSa : 0 < Sa)
    (hne : Sp - Sa ≠ 0) :
    deriv (fun Sa ↦ (Hp - Ha) / (Sp - Sa)) Sa = (Hp - Ha) / (Sp - Sa) / (Sp - Sa) := by
  have hder : HasDerivAt (fun Sa ↦ (Hp - Ha) / (Sp - Sa)) _ Sa :=
    (hasDerivAt_const _ (Hp - Ha)).fun_div ((hasDerivAt_id' _).const_sub Sp) hne
  rw [hder.deriv]
  field_simp
  ring

end DepressedMeltingTemperatureOfAnAmorphous
